import Mathlib

/-!
# Compton profiles: extrapolated estimator bias, electron-gas prefactor and the hydrogen profile

Atomic units are used. The Compton profile J(q) is the distribution of one electron momentum component q; B(s) is its Fourier transform.

The Monte Carlo trial function is (Φ+εχ)/√(1+ε²), where the ground state Φ and χ are real, normalised and orthogonal; ep is ε. With O = cos(p₁·s), for the first electron's momentum p₁ and displacement s, b0 = ⟨Φ|O|Φ⟩ = B(s), o1 = ⟨Φ|O|χ⟩ and o2 = ⟨χ|O|χ⟩. The mixed estimator has mean b0+ep·o1, and the variational estimator has mean (b0+2·ep·o1+ep²·o2)/(1+ep²).

An unpolarised electron gas with volume Om and Fermi wave number kF holds N = Om·kF³/(3π²) electrons.

For ground-state hydrogen, Jh is J(q) obtained from the momentum density. Alternatively, πJ(q) = ∫₀^∞ B(s)cos(qs) ds with B(s) = e⁻ˢ(1+s+s²/3); the three resulting integrals are taken as given.
-/

open Real

namespace ComptonProfilesExtrapolatedEstimatorBiasElectron

/-- Twice the mixed mean minus the variational mean differs from the exact value b0 by ep²(b0 − o2 + 2·ep·o1)/(1 + ep²), which has no term of first order in ep. -/
theorem extrapolated_estimator_bias_eq (ep b0 o1 o2 : ℝ) (hne : 1 + ep ^ 2 ≠ 0) :
    2 * (b0 + ep * o1) - (b0 + 2 * ep * o1 + ep ^ 2 * o2) / (1 + ep ^ 2) - b0 = ep ^ 2 * (b0 - o2 + 2 * ep * o1) / (1 + ep ^ 2) := by
  field_simp
  ring

/-- The factor 2·Om/((2π)³N), which converts the occupation per spin into the momentum density per electron, equals 3/(4π·kF³) when N = Om·kF³/(3π²). -/
theorem electron_gas_momentum_density_prefactor (kF Om : ℝ) (hkF : 0 < kF) (hOm : 0 < Om) :
    2 * Om / (2 * π) ^ 3 / (Om * kF ^ 3 / (3 * π ^ 2)) = 3 / (4 * π * kF ^ 3) := by
  field_simp
  ring

/-- For q > 0, the three rational terms from the cosine transform of hydrogen's B(s) add up to π times the Compton profile Jh = 8/(3π(1 + q²)³). -/
theorem hydrogen_cosine_transform_terms_sum_to_pi_mul_profile (q Jh : ℝ) (hq : 0 < q) (eJh : Jh = 8 / (3 * π * (1 + q ^ 2) ^ 3)) :
    1 / (1 + q ^ 2) + (1 - q ^ 2) / (1 + q ^ 2) ^ 2 + 2 * (1 - 3 * q ^ 2) / (3 * (1 + q ^ 2) ^ 3) = π * Jh := by
  subst eJh
  field_simp
  ring

end ComptonProfilesExtrapolatedEstimatorBiasElectron
